import Mathlib

/-!
# Constants in the Fowler–Nordheim prefactor for a two-band dielectric

Electrons tunnel from a zero-temperature metal into a two-band dielectric in a uniform field F. In the theorems, Gs is the dielectric's band gap, ms its band-edge mass, qs the elementary charge and hs the reduced Planck constant, all positive.

The current density J is 2·qs/((2π)³·hs) times the integral of the WKB transmission exp(−F_g·I/F) over energy and parallel wave vector k∥. Here F_g = 2√(2·ms·Gs³)/(qs·hs), I(w,τ) is the dimensionless barrier integral, w is the electron's energy depth below the conduction-band edge at the interface divided by Gs, and τ = hs²·k∥²/(2·ms·Gs).

At weak field J ≃ A·F²·exp(−B/F), with Fowler–Nordheim slope B = F_g·I and prefactor A = qs³/(16π²·hs·Gs·(∂I/∂w)·(∂I/∂τ)), where I and its derivatives are evaluated at the Fermi level and normal incidence. The theorems verify the algebra of the constants entering A.
-/

open Real

namespace ConstantsInTheFowlerNordheimPrefactor

/-- The constant 2·qs/((2π)³·hs) of the current integral, multiplied by the factor Gs from changing energy to w and the factor 2π·ms·Gs/hs² from changing the parallel wave vector to τ, equals qs·ms·Gs²/(2π²·hs³). -/
theorem current_density_constant_in_scaled_variables (Gs ms hs qs : ℝ) (hGs : 0 < Gs) (hms : 0 < ms) (hhs : 0 < hs) (hqs : 0 < qs) :
    2 * qs / ((2 * π) ^ 3 * hs) * Gs * 2 * π * ms * Gs / hs ^ 2 = qs * ms * Gs ^ 2 / (2 * π ^ 2 * hs ^ 3) := by
  field_simp

/-- The constant qs·ms·Gs²/(2π²·hs³) of the scaled current integral, divided by the square of the field scale F_g = 2√(2·ms·Gs³)/(qs·hs), equals qs³/(16π²·hs·Gs), in which the band-edge mass has cancelled. -/
theorem current_density_constant_div_field_scale_sq (Gs ms hs qs : ℝ) (hGs : 0 < Gs) (hms : 0 < ms) (hhs : 0 < hs) (hqs : 0 < qs) :
    qs * ms * Gs ^ 2 / (2 * π ^ 2 * hs ^ 3) / (2 * √(2 * ms * Gs ^ 3) / (qs * hs)) ^ 2 = qs ^ 3 / (16 * π ^ 2 * hs * Gs) := by
  field_simp
  rw [Real.sq_sqrt (by positivity)]
  ring

end ConstantsInTheFowlerNordheimPrefactor
